import Mathlib

/-!
# Saturation of a laser-pumped closed two-level atom

A laser pumps closed two-level atoms at rest in an optically thin, uniformly lit gas. Each level's sublevels are equally populated, and the optical coherence follows the populations without delay. The upper-level density n₂ changes at the rate W(Nn − n₂) − (rW + G)n₂. Here Nn is the constant total density, W the pumping rate per lower-level atom, r = g₁/g₂ the lower-to-upper degeneracy ratio, and G the sum of the radiative decay and quenching rates.

The scaled population is f = (1 + r)n₂/Nn, and s = (1 + r)W/G is the saturation parameter. The variable t is dimensionless: the exposure time multiplied by G. The product p = s·t measures the pulse fluence. The variable x is the detuning divided by the half width at half maximum of the Lorentzian pumping profile. Where x appears, W is the line-centre rate and the pumping rate is W/(1 + x²).
-/

open Real

namespace SaturationOfALaserPumpedClosed

/-- At the upper-level density n₂ = Nn·W/((1 + r)W + G), pumping out of the lower level equals the loss from the upper level by stimulated emission, radiative decay and quenching. -/
theorem steady_state_balances_pumping_and_loss (r W G Nn : ℝ) (hr : 0 < r) (hW : 0 < W) (hG : 0 < G) (hNn : 0 < Nn) :
    W * (Nn - Nn * W / ((1 + r) * W + G)) = (r * W + G) * Nn * W / ((1 + r) * W + G) := by
  field_simp
  ring

/-- With the Lorentzian pumping rate W/(1 + x²), the steady-state scaled population equals S₀/(1 + S₀ + x²), where S₀ = (1 + r)W/G is the saturation parameter at line centre. -/
theorem steady_state_line_shape_is_broadened_lorentzian (r W G x : ℝ) (hr : 0 < r) (hW : 0 < W) (hG : 0 < G)
    (hne : (1 + r) * W / (1 + x ^ 2) + G ≠ 0) (hne1 : 1 + x ^ 2 ≠ 0)
    (hne2 : 1 + (1 + r) * W / G + x ^ 2 ≠ 0) :
    (1 + r) * (W / (1 + x ^ 2)) / ((1 + r) * W / (1 + x ^ 2) + G) = (1 + r) * W / G / (1 + (1 + r) * W / G + x ^ 2) := by
  field_simp
  ring

/-- At fixed pumping rate W, the steady-state fraction n₂/Nn = W/((1 + r)W + G) has the logarithmic derivative ∂ln(n₂/Nn)/∂ln G = −1/(1 + s), where s = (1 + r)W/G. -/
theorem steady_state_log_sensitivity_to_loss_rate (r W G : ℝ) (hr : 0 < r) (hW : 0 < W) (hG : 0 < G) :
    G * deriv (fun G ↦ log (W / ((1 + r) * W + G))) G = (-1) / (1 + (1 + r) * W / G) := by
  have hder : HasDerivAt (fun G ↦ log (W / ((1 + r) * W + G))) _ G :=
    ((hasDerivAt_const _ W).fun_div ((hasDerivAt_id' _).const_add ((1 + r) * W)) (by positivity)).log (by positivity)
  rw [hder.deriv]
  field_simp
  ring

/-- For t > 0, the switch-on transient f = s/(1 + s)·[1 − exp(−(1 + s)t)] satisfies the scaled rate equation df/dt = s − (1 + s)f. -/
theorem switch_on_transient_solves_rate_equation (s t : ℝ) (hs : 0 < s) (ht : 0 < t) :
    deriv (fun t ↦ s / (1 + s) * (1 - exp ((-(1 + s)) * t))) t = s - (1 + s) * (s / (1 + s) * (1 - exp ((-(1 + s)) * t))) := by
  have hder : HasDerivAt (fun t ↦ s / (1 + s) * (1 - exp ((-(1 + s)) * t))) _ t :=
    (((hasDerivAt_id' _).const_mul (-(1 + s))).exp.const_sub 1).const_mul (s / (1 + s))
  rw [hder.deriv]
  field_simp
  ring

/-- At fixed p, the scaled population at the end of a pulse, f = p/(p + t)·[1 − exp(−p − t)], has the derivative −[(1 − exp(−p))/p − exp(−p)] with respect to t at t = 0. -/
theorem short_pulse_first_order_coefficient_at_fixed_fluence (p : ℝ) (hp : 0 < p) (hne : p + 0 ≠ 0) :
    deriv (fun t ↦ p / (p + t) * (1 - exp ((-p) - t))) 0 = -((1 - exp (-p)) / p - exp (-p)) := by
  have hder : HasDerivAt (fun t ↦ p / (p + t) * (1 - exp ((-p) - t))) _ 0 :=
    ((hasDerivAt_const _ p).fun_div ((hasDerivAt_id' _).const_add p) (by positivity)).fun_mul (((hasDerivAt_id' _).const_sub (-p)).exp.const_sub 1)
  rw [hder.deriv]
  field_simp
  ring

end SaturationOfALaserPumpedClosed
